# Averaging atomic forces over a finite symmetry group makes them covariant and never raises their sum of squares

Q: Forces computed from the irreducible k-points alone do not, in general, obey the symmetry of the crystal. If a relaxation uses them as they stand, equivalent atoms move in inequivalent ways and the structure can lose its space group at the first step. Averaging over the symmetry operations is a familiar cure. But could the average introduce a net force, or raise the sum of the squared forces?

A: Neither, if the group is finite and acts on force vectors by orthogonal maps. Let $G$ be the group, and let $gj$ be the atom to which operation $g$ carries atom $j$. Let $R_g$ be the orthogonal map that turns vectors, with $R_{gh}=R_gR_h$. From forces $F_j$ we form

$$F'_j=\frac1{|G|}\sum_{g\in G}R_g^{-1}F_{gj}.$$

Then $F'_{hj}=R_hF'_j$ for every operation $h$. The $F'_j$ sum to zero if the $F_j$ do, and $\sum_j\|F'_j\|^2\le\sum_j\|F_j\|^2$.

Q: How does a crystal get into the Lean version? A space group is infinite.

A: Take the operations modulo lattice translations, acting on the atoms of one cell. This group is finite, and $R_g$ is the Cartesian rotation part, which a lattice translation leaves unchanged. A fractional translation in a screw or glide operation affects only which atom goes where. The setting is declared as follows.

```lean
import Mathlib

open Finset

namespace ForceSymmetrisation

variable {G ι E : Type*} [Group G] [MulAction G ι]
  [NormedAddCommGroup E] [InnerProductSpace ℝ E]
```

`ι` is the set of atom labels and `E` the space of force vectors, in practice three-dimensional Euclidean space, though any real inner product space is allowed. `MulAction G ι` says that the operations permute the atoms consistently with their products.

Q: And the transformation law?

A: It is a property that a set of forces may or may not have.

```lean
/-- Forces on the atoms are covariant if the force on the image atom `g • j` is the
force on atom `j` turned by the orthogonal map `R g`, for every operation `g`. -/
def IsCovariant (R : G →* (E ≃ₗᵢ[ℝ] E)) (F : ι → E) : Prop :=
  ∀ (g : G) (j : ι), F (g • j) = R g (F j)
```

The type `G →* (E ≃ₗᵢ[ℝ] E)` says that `R` sends each operation to a linear, invertible, length-preserving map and respects products. Rotation matrices written in a skew lattice basis are in general not orthogonal matrices; converting them to Cartesian form gives the orthogonal matrices of these maps. `R` may send different operations to the same map, as happens when a supercell retains translations of the primitive lattice.

```lean
/-- The symmetrised force on atom `j`: the average over the finite group of the forces
on the image atoms `g • j`, each turned back by the inverse operation. -/
noncomputable def symForce [Fintype G] (R : G →* (E ≃ₗᵢ[ℝ] E)) (F : ι → E) (j : ι) : E :=
  (Fintype.card G : ℝ)⁻¹ • ∑ g : G, R g⁻¹ (F (g • j))
```

`R g⁻¹` means `R` applied to the inverse operation, which is the same as $R_g^{-1}$. The prefactor is $1/|G|$.

Q: I see labels and rotations, but no positions and no energy. Where is the physics that makes covariance the right target?

A: That is the step you must supply: the permutation and the rotations have to come from the same isometries, and these must be symmetries of the structure and its electronic state. If the energy is invariant under them, differentiating it with respect to the positions shows that the exact forces are covariant. The theorems start from a given permutation action and given orthogonal maps, and accept any vectors as forces.

Q: Then show me covariance first.

A: Insert the atom $hj$ into the average and put $k=gh$. As $g$ runs over the group, so does $k$, and $g^{-1}=hk^{-1}$. Hence

$$F'_{hj}=\frac1{|G|}\sum_g R_g^{-1}F_{ghj}
=\frac1{|G|}\sum_k R_hR_k^{-1}F_{kj}=R_hF'_j.$$

The product rule for the rotations is recorded separately, applied to a vector.

```lean
/-- The orthogonal map of a product of two operations applies the two maps in turn. -/
theorem rep_mul (R : G →* (E ≃ₗᵢ[ℝ] E)) (g h : G) (v : E) :
    R (g * h) v = R g (R h v) := by
  rw [map_mul]
  rfl

variable [Fintype G]

/-- Symmetrised forces are covariant: the force on the image atom is the turned force. -/
theorem symForce_covariant (R : G →* (E ≃ₗᵢ[ℝ] E)) (F : ι → E) :
    IsCovariant R (symForce R F) := by
  intro h j
  unfold symForce
  rw [map_smul, map_sum]
  congr 1
  -- reindex the group sum by `g ↦ g * h`
  refine Fintype.sum_equiv (Equiv.mulRight h) _ _ fun g => ?_
  show R g⁻¹ (F (g • h • j)) = R h (R (g * h)⁻¹ (F ((g * h) • j)))
  rw [← rep_mul R, mul_smul, mul_inv_rev, mul_inv_cancel_left]
```

`map_smul` and `map_sum` take $R_h$ inside the average. `Equiv.mulRight h` is the change of variable from $g$ to $gh$, and the last line checks that the paired terms agree.

Q: Does averaging damage forces that were already correct?

A: No. If $F_{gj}=R_gF_j$, each term is $R_g^{-1}R_gF_j=F_j$, so the average is $F_j$. Conversely, if the average returns $F$ unchanged, then $F$ is covariant, because every average is.

```lean
/-- Symmetrisation leaves forces unchanged exactly when they are already covariant. -/
theorem symForce_eq_self_iff (R : G →* (E ≃ₗᵢ[ℝ] E)) (F : ι → E) :
    symForce R F = F ↔ IsCovariant R F := by
  constructor
  · intro h
    have hS := symForce_covariant R F
    rwa [h] at hS
  · intro hF
    have hc : (Fintype.card G : ℝ) ≠ 0 := Nat.cast_ne_zero.mpr Fintype.card_ne_zero
    funext j
    -- every term of the average equals the original force
    have key : ∀ g : G, R g⁻¹ (F (g • j)) = F j := by
      intro g
      rw [hF g j, ← rep_mul R, inv_mul_cancel, map_one]
      rfl
    simp only [symForce, key, Finset.sum_const, Finset.card_univ]
    rw [← Nat.cast_smul_eq_nsmul ℝ, smul_smul, inv_mul_cancel₀ hc, one_smul]
```

In the second direction, `key` is the statement about a single term; the remaining lines add $|G|$ equal vectors and divide by $|G|$.

Q: What about an atom at an inversion centre?

A: Its symmetrised force is zero. If $hj=j$, covariance gives $F'_j=F'_{hj}=R_hF'_j$, so $F'_j$ is a vector left fixed by $R_h$. For inversion, $R_h=-1$, and only the zero vector qualifies.

```lean
/-- If an operation `h` fixes atom `j` and its orthogonal map leaves no nonzero vector
fixed, then the symmetrised force on that atom vanishes. -/
theorem symForce_eq_zero_of_site (R : G →* (E ≃ₗᵢ[ℝ] E)) (F : ι → E) {h : G} {j : ι}
    (hj : h • j = j) (hR : ∀ v : E, R h v = v → v = 0) : symForce R F j = 0 := by
  have hS := symForce_covariant R F h j
  rw [hj] at hS
  exact hR _ hS.symm
```

The hypothesis `hR` says that $R_h$ fixes no nonzero vector. A mirror does not satisfy it: an atom on a mirror plane can keep a force within the plane.

Q: Now the net force. Each atom is averaged with different partners, so why should the total behave?

A: Exchange the two sums. For fixed $g$, the labels $gj$ run once through all atoms, so

$$\sum_jF'_j=\frac1{|G|}\sum_gR_g^{-1}\sum_jF_{gj}
=\frac1{|G|}\sum_gR_g^{-1}\Bigl(\sum_jF_j\Bigr).$$

If the original total is zero, so is the new one. A nonzero total is replaced by its group average, and any part fixed by all the rotations survives. Symmetrisation is therefore no general substitute for removing a net drift force.

```lean
variable [Fintype ι]

/-- The net symmetrised force is the group average of the turned net force. -/
theorem sum_symForce (R : G →* (E ≃ₗᵢ[ℝ] E)) (F : ι → E) :
    ∑ j, symForce R F j = (Fintype.card G : ℝ)⁻¹ • ∑ g : G, R g⁻¹ (∑ j, F j) := by
  simp only [symForce]
  rw [← Finset.smul_sum, Finset.sum_comm]
  congr 1
  refine Finset.sum_congr rfl fun g _ => ?_
  rw [map_sum]
  -- each operation only permutes the atoms
  exact Equiv.sum_comp (MulAction.toPerm g) (fun j => R g⁻¹ (F j))
```

From here on the set of atoms is finite. `Finset.sum_comm` exchanges the sums, and `Equiv.sum_comp` with `MulAction.toPerm g` relabels the atoms.

Q: The bound on the squares should follow from the triangle inequality.

A: It can be obtained from convexity, but an orthogonality argument gives more. Let $K$ be any covariant set of vectors on the atoms. Orthogonal maps preserve inner products, so

$$\sum_jF'_j\cdot K_j=\frac1{|G|}\sum_g\sum_jF_{gj}\cdot R_gK_j
=\frac1{|G|}\sum_g\sum_jF_{gj}\cdot K_{gj}=\sum_jF_j\cdot K_j.$$

The removed part $F-F'$ is thus orthogonal to every covariant field, once the inner products are summed over the atoms.

```lean
/-- Symmetrisation does not change the total inner product of the forces with a
covariant field `K` on the atoms. -/
theorem sum_inner_symForce (R : G →* (E ≃ₗᵢ[ℝ] E)) (F : ι → E) {K : ι → E}
    (hK : IsCovariant R K) :
    ∑ j, inner ℝ (symForce R F j) (K j) = ∑ j, inner ℝ (F j) (K j) := by
  have hc : (Fintype.card G : ℝ) ≠ 0 := Nat.cast_ne_zero.mpr Fintype.card_ne_zero
  -- move the orthogonal map to the other side of the inner product
  have step : ∀ (g : G) (j : ι),
      inner ℝ (R g⁻¹ (F (g • j))) (K j) = inner ℝ (F (g • j)) (K (g • j)) := by
    intro g j
    have hv : R g (R g⁻¹ (F (g • j))) = F (g • j) := by
      rw [← rep_mul R, mul_inv_cancel, map_one]
      rfl
    rw [hK g j, ← LinearIsometryEquiv.inner_map_map (R g), hv]
  have key : ∀ g : G,
      ∑ j, inner ℝ (R g⁻¹ (F (g • j))) (K j) = ∑ j, inner ℝ (F j) (K j) := by
    intro g
    rw [Finset.sum_congr rfl fun j _ => step g j]
    exact Equiv.sum_comp (MulAction.toPerm g) (fun j => inner ℝ (F j) (K j))
  simp only [symForce, real_inner_smul_left, sum_inner]
  rw [← Finset.mul_sum, Finset.sum_comm]
  simp only [key, Finset.sum_const, Finset.card_univ, nsmul_eq_mul]
  rw [inv_mul_cancel_left₀ hc]
```

`step` moves the rotation to the other factor and uses the covariance of $K$. `key` relabels the atoms, after which every group element contributes the same number.

Q: And from orthogonality to lengths?

A: By Pythagoras. Put $D_j=F'_j-K_j$, which is again covariant. Expanding $F_j-K_j=(F_j-F'_j)+D_j$ gives the cross term $2\sum_j(F_j-F'_j)\cdot D_j$, which is zero by the previous result. Therefore

$$\sum_j\|F_j-K_j\|^2=\sum_j\|F_j-F'_j\|^2+\sum_j\|F'_j-K_j\|^2.$$

```lean
/-- The squared distance from the forces to a covariant field `K` is the squared distance
to the symmetrised forces plus the squared distance from these to `K`. -/
theorem sum_norm_sq_sub (R : G →* (E ≃ₗᵢ[ℝ] E)) (F : ι → E) {K : ι → E}
    (hK : IsCovariant R K) :
    ∑ j, ‖F j - K j‖ ^ 2 =
      ∑ j, ‖F j - symForce R F j‖ ^ 2 + ∑ j, ‖symForce R F j - K j‖ ^ 2 := by
  have hD : IsCovariant R (fun j => symForce R F j - K j) := by
    intro g j
    simp only [symForce_covariant R F g j, hK g j, map_sub]
  -- the cross term vanishes after summation over the atoms
  have h0 : ∑ j, inner ℝ (symForce R F j) (symForce R F j - K j) =
      ∑ j, inner ℝ (F j) (symForce R F j - K j) := sum_inner_symForce R F hD
  have e : ∀ j, ‖F j - K j‖ ^ 2 =
      ‖F j - symForce R F j‖ ^ 2 + ‖symForce R F j - K j‖ ^ 2 +
        2 * (inner ℝ (F j) (symForce R F j - K j) -
          inner ℝ (symForce R F j) (symForce R F j - K j)) := by
    intro j
    have h := norm_add_sq_real (F j - symForce R F j) (symForce R F j - K j)
    rw [sub_add_sub_cancel, inner_sub_left] at h
    linarith
  rw [Finset.sum_congr rfl fun j _ => e j, Finset.sum_add_distrib,
    Finset.sum_add_distrib, ← Finset.mul_sum, Finset.sum_sub_distrib]
  linarith
```

Here `hD` is the covariance of $D$, `h0` removes the cross term, and `e` is the expansion for one atom.

This identity answers a practical worry. If $K$ is the exact force field and is covariant, the summed squared error of $F'$ is no larger than that of $F$. Since $K$ was arbitrary, $F'$ is also the covariant field nearest to $F$ in this distance.

Q: So the bound is the case $K=0$?

A: Yes. The zero field is covariant, and the identity becomes

$$\sum_j\|F_j\|^2=\sum_j\|F_j-F'_j\|^2+\sum_j\|F'_j\|^2.$$

The first term on the right is nonnegative. The main theorem collects the three claims.

```lean
/-- Symmetrised forces are covariant, have zero sum if the original forces do, and their
sum of squared norms is at most that of the original forces. -/
theorem symmetrised_forces (R : G →* (E ≃ₗᵢ[ℝ] E)) (F : ι → E) :
    (∀ (g : G) (j : ι), symForce R F (g • j) = R g (symForce R F j)) ∧
    (∑ j, F j = 0 → ∑ j, symForce R F j = 0) ∧
    ∑ j, ‖symForce R F j‖ ^ 2 ≤ ∑ j, ‖F j‖ ^ 2 := by
  refine ⟨symForce_covariant R F, fun h => ?_, ?_⟩
  · rw [sum_symForce, h]
    simp
  · -- compare with the covariant field that is zero on every atom
    have h := sum_norm_sq_sub R F (K := fun _ => 0) (fun g _ => (map_zero (R g)).symm)
    simp only [sub_zero] at h
    have hp : 0 ≤ ∑ j, ‖F j - symForce R F j‖ ^ 2 :=
      Finset.sum_nonneg fun j _ => sq_nonneg _
    linarith
```

Read in words: for every such `R` and every choice of forces `F`, the symmetrised forces obey the transformation law; if the original forces sum to zero, so do the symmetrised ones; and the sum of squared norms does not increase. The arrow in the second part makes the zero total a condition of that part alone.

Q: Does that mean the force on each atom gets smaller?

A: No, the bound concerns the sum over atoms. An atom with a small force may receive a larger one from its equivalent partners.

Q: When is nothing lost?

A: Exactly when the original forces were covariant. Equality makes $\sum_j\|F_j-F'_j\|^2$ vanish. A sum of nonnegative terms is zero only if each term is, so $F_j=F'_j$ on every atom, and $F$ is covariant by the earlier criterion. Conversely, covariant forces are unchanged, and so is their sum of squares.

```lean
/-- Symmetrisation keeps the sum of squared norms exactly when the original forces are
already covariant. -/
theorem sum_norm_sq_eq_iff (R : G →* (E ≃ₗᵢ[ℝ] E)) (F : ι → E) :
    ∑ j, ‖symForce R F j‖ ^ 2 = ∑ j, ‖F j‖ ^ 2 ↔ IsCovariant R F := by
  rw [← symForce_eq_self_iff]
  constructor
  · intro heq
    have h := sum_norm_sq_sub R F (K := fun _ => 0) (fun g _ => (map_zero (R g)).symm)
    simp only [sub_zero] at h
    -- the removed part has zero norm on every atom
    have hz : ∑ j, ‖F j - symForce R F j‖ ^ 2 = 0 := by linarith
    funext j
    have hj := (Finset.sum_eq_zero_iff_of_nonneg
      (fun j _ => sq_nonneg ‖F j - symForce R F j‖)).mp hz j (Finset.mem_univ j)
    exact (sub_eq_zero.mp (norm_eq_zero.mp (pow_eq_zero_iff two_ne_zero |>.mp hj))).symm
  · intro h
    rw [h]

end ForceSymmetrisation
```

```lean
#print axioms ForceSymmetrisation.symForce_eq_zero_of_site
-- 'ForceSymmetrisation.symForce_eq_zero_of_site' depends on axioms: [propext, Classical.choice, Quot.sound]
#print axioms ForceSymmetrisation.symmetrised_forces
-- 'ForceSymmetrisation.symmetrised_forces' depends on axioms: [propext, Classical.choice, Quot.sound]
#print axioms ForceSymmetrisation.sum_norm_sq_eq_iff
-- 'ForceSymmetrisation.sum_norm_sq_eq_iff' depends on axioms: [propext, Classical.choice, Quot.sound]
```

Q: Where does the average sit in an actual calculation?

A: In a plane-wave density-functional run, it comes after the force contributions have been summed over the irreducible k-points and before the forces reach the optimiser. In a simple implementation, the program holds a Cartesian rotation matrix for each operation and a table giving the image of each atom. (Others keep integer matrices in the lattice basis, and convert the forces to that basis and back.) For atom $j$ it looks up the image $gj$, multiplies the force there by the transpose of $R_g$, adds the results over all $g$ and divides by the number of operations. For the k-dependent contributions, this average supplies the parts from the symmetry-related k-points that were left out. The theorems apply to this step as an average of given vectors over a finite group; they say nothing about how accurate those vectors are.

Q: Give me numbers.

A: Take a bent molecule like water, in its own plane, with the mirror $x\to-x$. The mirror exchanges atoms 1 and 2 and leaves atom 3 in place. In arbitrary units, let

$$F_1=(3,1),\qquad F_2=(-1,1),\qquad F_3=(-2,-2).$$

These sum to zero but are not covariant: the mirror image of $F_1$ is $(-3,1)$, not $F_2$. The group has two elements, the identity and the mirror, so

$$\begin{aligned}
F'_1&=\tfrac12[(3,1)+(1,1)]=(2,1),\\
F'_2&=\tfrac12[(-1,1)+(-3,1)]=(-2,1),\\
F'_3&=\tfrac12[(-2,-2)+(2,-2)]=(0,-2).
\end{aligned}$$

The new forces on atoms 1 and 2 are mirror images, the force on atom 3 lies along the mirror line, and the total is still zero. The sum of squares falls from $10+2+8=20$ to $5+5+4=14$. The removed parts are $(1,0)$, $(1,0)$ and $(-2,0)$, with squares adding to $6$, and $20=14+6$ as the identity requires. Atom 2 also illustrates your earlier question: its squared force rises from $2$ to $5$ while the sum over the molecule falls.
